import Mathlib

/-!
# Hydrolysis of a metal fluoride by water vapour: two derivatives

A pure metal fluoride reacts with water vapour to give HF and the pure oxide of the same metal in the same oxidation state. Two HF form per H₂O consumed, and the gas is ideal.

The standard reaction enthalpy hh and entropy ss, both per mole of H₂O, are taken as independent of the temperature tau. With the gas constant rr, the equilibrium constant is exp(−(hh − tau·ss)/(rr·tau)).

In a closed volume at fixed temperature, q is the initial HF pressure, b the initial water pressure and x the water pressure consumed, all in the same unit. The HF pressure is then q + 2x and the remaining water pressure b − x.
-/

open Real

namespace HydrolysisOfAMetalFluorideBy

/-- For positive reaction enthalpy and entropy, the derivative of half the logarithm of the equilibrium constant with respect to temperature is the reaction enthalpy divided by twice the gas constant times the temperature squared. -/
theorem deriv_half_log_equilibrium_constant (tau hh ss rr : ℝ) (htau : 0 < tau) (hhh : 0 < hh) (hss : 0 < ss) (hrr : 0 < rr) :
    deriv (fun tau ↦ log (exp ((-(hh - tau * ss)) / (rr * tau))) / 2) tau = hh / (2 * rr * tau ^ 2) := by
  have hder : HasDerivAt (fun tau ↦ log (exp ((-(hh - tau * ss)) / (rr * tau))) / 2) _ tau :=
    (((((hasDerivAt_id' _).mul_const ss).const_sub hh).fun_neg.fun_div ((hasDerivAt_id' _).const_mul rr) (by positivity)).exp.log (by positivity)).div_const 2
  rw [hder.deriv]
  field_simp
  ring

/-- The derivative of the logarithm of the squared HF pressure over the remaining water pressure, with respect to the water pressure consumed, is four divided by the HF pressure plus one divided by the remaining water pressure. -/
theorem deriv_log_pressure_quotient (q x b : ℝ) (hq : 0 < q) (hx : 0 < x) (hb : 0 < b) (hne : b - x ≠ 0) :
    deriv (fun x ↦ log ((q + 2 * x) ^ 2 / (b - x))) x = 4 / (q + 2 * x) + 1 / (b - x) := by
  have hder : HasDerivAt (fun x ↦ log ((q + 2 * x) ^ 2 / (b - x))) _ x :=
    (((((hasDerivAt_id' _).const_mul 2).const_add q).fun_pow 2).fun_div ((hasDerivAt_id' _).const_sub b) hne).log (by positivity)
  rw [hder.deriv]
  field_simp
  ring

end HydrolysisOfAMetalFluorideBy
